import Mathlib

/-!
# Pressure response of a pumped chamber to a throttle-valve step

A vacuum chamber of volume vs has uniform pressure and a constant gas throughput qs, in pressure times volume per time. The pumping speed depends on the valve position, not on the pressure. It is sa before a valve step and sb after it; ts is the time since the step. Psol is the pressure after the step, and psm is the pressure deviation from qs / sa in the small-signal approximation. The valve displacement from its initial position is xs, with opening positive.

In steady_pressure_valve_slope, ca is the pumping speed at xs = 0. There and in small_signal_step_response, cb is the slope of pumping speed against valve position. In mean_secant_slope_of_mirrored_steps, the pumping speed changes by ca · xs + cb · xs², so ca is its slope at the initial position and cb is half its second derivative with respect to valve position.
-/

open Real

namespace PressureResponseOfAPumpedChamber

/-- For a pumping speed linear in valve displacement, the derivative of the steady pressure with respect to that displacement is minus the throughput times the slope of the pumping speed, divided by the pumping speed squared. -/
theorem steady_pressure_valve_slope (qs xs ca cb : ℝ) (hqs : 0 < qs) (hxs : 0 < xs) (hca : 0 < ca) (hcb : 0 < cb) :
    deriv (fun xs ↦ qs / (ca + cb * xs)) xs = (-qs) * cb / (ca + cb * xs) ^ 2 := by
  have hder : HasDerivAt (fun xs ↦ qs / (ca + cb * xs)) _ xs :=
    (hasDerivAt_const _ qs).fun_div (((hasDerivAt_id' _).const_mul cb).const_add ca) (by positivity)
  rw [hder.deriv]
  ring

/-- The exponential pressure deviation psm for a held valve displacement satisfies the gas balance linearised about the initial steady pressure qs / sa. -/
theorem small_signal_step_response (qs sa vs ts xs cb psm : ℝ) (hqs : 0 < qs) (hsa : 0 < sa) (hvs : 0 < vs) (hts : 0 < ts)
    (hxs : 0 < xs) (hcb : 0 < cb)
    (epsm : psm = (-(qs * cb / sa ^ 2)) * xs * (1 - exp ((-sa) * ts / vs))) :
    vs * deriv (fun ts ↦ (-(qs * cb / sa ^ 2)) * xs * (1 - exp ((-sa) * ts / vs))) ts = (-sa) * psm - qs / sa * cb * xs := by
  subst epsm
  have hder : HasDerivAt (fun ts ↦ (-(qs * cb / sa ^ 2)) * xs * (1 - exp ((-sa) * ts / vs))) _ ts :=
    ((((hasDerivAt_id' _).const_mul (-sa)).div_const vs).exp.const_sub 1).const_mul ((-(qs * cb / sa ^ 2)) * xs)
  rw [hder.deriv]
  field_simp
  ring

/-- The exponential pressure curve from qs / sa towards qs / sb satisfies the gas balance after the step: volume times the rate of pressure change equals throughput minus pumping speed times pressure. -/
theorem finite_step_pressure_solves_gas_balance (qs sa sb vs ts Psol : ℝ) (hqs : 0 < qs) (hsa : 0 < sa) (hsb : 0 < sb) (hvs : 0 < vs)
    (hts : 0 < ts) (ePsol : Psol = qs / sb + (qs / sa - qs / sb) * exp ((-sb) * ts / vs)) :
    vs * deriv (fun ts ↦ qs / sb + (qs / sa - qs / sb) * exp ((-sb) * ts / vs)) ts = qs - sb * Psol := by
  subst ePsol
  have hder : HasDerivAt (fun ts ↦ qs / sb + (qs / sa - qs / sb) * exp ((-sb) * ts / vs)) _ ts :=
    ((((hasDerivAt_id' _).const_mul (-sb)).div_const vs).exp.const_mul (qs / sa - qs / sb)).const_add (qs / sb)
  rw [hder.deriv]
  field_simp
  ring

/-- For a pumping speed quadratic in valve displacement, the mean of the secant slopes for two equal and opposite valve steps is the slope at their common starting position. -/
theorem mean_secant_slope_of_mirrored_steps (xs ca cb : ℝ) (hxs : 0 < xs) (hca : 0 < ca) (hcb : 0 < cb) (hne : -xs ≠ 0) :
    ((ca * xs + cb * xs ^ 2) / xs + ((-ca) * xs + cb * xs ^ 2) / (-xs)) / 2 = ca := by
  field_simp
  ring

end PressureResponseOfAPumpedChamber
